import Mathlib

/-!
# Saturation current of a GaN cascode with a silicon MOSFET in series

A depletion-mode GaN transistor with grounded gate has its source connected to ground through a switched-on silicon MOSFET of resistance Rs. The GaN die follows the square law, with threshold voltage −Vs and saturation current (ks/2)(V_GS + Vs)², where V_GS is its gate-source voltage. Parameters are constant and no gate current flows.

For drain-terminal potential ds with 0 ≤ ds ≤ Vs, the current is
I(ds) = [1 + ks·Rs·Vs − √(1 + 2·ks·Rs·Vs + ks²·Rs²·(Vs − ds)²)]/(ks·Rs²).
Saturation begins at ds = Vs, with current Isym. Further, xs = ks·Rs·Vs, ssym = √(1 + 2·xs), and fsym = Isym·Rs/Vs is the fraction reached of the limiting current Vs/Rs.

If the MOSFET instead follows a square law with small-voltage resistance Rs and gate overdrive Vs/ρ (0 < ρ ≤ 1), its voltage at GaN saturation, divided by Vs, is xs/[1 + xs + √(1 + (2 − ρ)·xs)].
-/

open Real

namespace SaturationCurrentOfAGanCascode

/-- At the drain voltage ds = Vs, the formula for the current below saturation equals the saturation current Isym = (1 + ks·Rs·Vs − ssym)/(ks·Rs²). -/
theorem current_at_knee_eq_saturation_current (ks Rs Vs ssym Isym : ℝ) (hks : 0 < ks) (hRs : 0 < Rs) (hVs : 0 < Vs)
    (essym : ssym = √(1 + 2 * ks * Rs * Vs))
    (eIsym : Isym = (1 + ks * Rs * Vs - ssym) / (ks * Rs ^ 2)) :
    (1 + ks * Rs * Vs - √(1 + 2 * ks * Rs * Vs + ks ^ 2 * Rs ^ 2 * (Vs - Vs) ^ 2)) / (ks * Rs ^ 2) = Isym := by
  subst eIsym essym
  ring

/-- The formula for the current below saturation has zero derivative with respect to the drain voltage ds at ds = Vs. -/
theorem current_slope_zero_at_knee (ks Rs Vs : ℝ) (hks : 0 < ks) (hRs : 0 < Rs) (hVs : 0 < Vs) :
    deriv (fun ds ↦ (1 + ks * Rs * Vs - √(1 + 2 * ks * Rs * Vs + ks ^ 2 * Rs ^ 2 * (Vs - ds) ^ 2)) / (ks * Rs ^ 2)) Vs = 0 := by
  have hder : HasDerivAt (fun ds ↦ (1 + ks * Rs * Vs - √(1 + 2 * ks * Rs * Vs + ks ^ 2 * Rs ^ 2 * (Vs - ds) ^ 2)) / (ks * Rs ^ 2)) _ Vs :=
    (((((((hasDerivAt_id' _).const_sub Vs).fun_pow 2).const_mul (ks ^ 2 * Rs ^ 2)).const_add (1 + 2 * ks * Rs * Vs)).sqrt (by positivity)).const_sub (1 + ks * Rs * Vs)).div_const (ks * Rs ^ 2)
  rw [hder.deriv]
  ring

/-- If the fraction of the limiting current is fsym = (1 + xs − √(1 + 2·xs))/xs, with xs > 0 and fsym ≠ 1, then the parameter xs equals 2·fsym/(1 − fsym)². -/
theorem die_size_parameter_from_current_fraction (xs fsym : ℝ) (hxs : 0 < xs) (hne : (1 - fsym) ^ 2 ≠ 0)
    (efsym : fsym = (1 + xs - √(1 + 2 * xs)) / xs) :
    2 * fsym / (1 - fsym) ^ 2 = xs := by
  subst efsym
  grind

/-- At ρ = 0, the expression for the voltage across the square-law silicon MOSFET, divided by Vs, equals the constant-resistance value fsym = (1 + xs − √(1 + 2·xs))/xs. -/
theorem square_law_voltage_ratio_at_rho_zero_eq_resistor_value (xs fsym : ℝ) (hxs : 0 < xs) (hne : 1 + xs + √(1 + (2 - 0) * xs) ≠ 0)
    (efsym : fsym = (1 + xs - √(1 + 2 * xs)) / xs) :
    xs / (1 + xs + √(1 + (2 - 0) * xs)) = fsym := by
  subst efsym
  grind

end SaturationCurrentOfAGanCascode
